import Mathlib

/-!
# Fermi-level pinning and contact resistance with a thin insulator between metal and silicon

A film of thickness t and permittivity ε_I separates a metal from n-type silicon of permittivity ε_s. Gap states of density D per area and energy form a sheet at depth δ in the silicon; other charge in film and silicon is neglected. p1 is the metal work function minus the electron affinity, p0 the barrier height at which the sheet is neutral.

The pinning factor is 1/(1+G), with G = q²D(t+a)/ε_I, a = δε_I/ε_s and elementary charge q. In the barrier equation, g is G. For fading states, D = D₀exp(−2κt), x = 2κ(t+a), g = q²D₀exp(2κa)/(2κε_I), Gx is G and Px the pinning factor's x-derivative. For fixed D, x is t, u is a and g = q²D/ε_I.

For thermionic current, V1 is the voltage, v1 = k_BT/q and j1 the current-density prefactor.
-/

open Real

namespace FermiLevelPinningAndContactResistance

/-- Inserting the barrier height (p1 + g·p0)/(1 + g) into the right-hand side of the barrier equation, p1 − g·(barrier height − p0), gives the mean of p1 and p0 with weights 1/(1 + g) and 1 − 1/(1 + g). -/
theorem barrier_balance_gives_weighted_mean (g p1 p0 : ℝ) (hg : 0 < g) (hp1 : 0 < p1) (hp0 : 0 < p0) :
    p1 - g * ((p1 + g * p0) / (1 + g) - p0) = p1 / (1 + g) + (1 - 1 / (1 + g)) * p0 := by
  field_simp
  ring

/-- For gap states that fade with film thickness, the derivative of the pinning factor with respect to x is G/(1 + G)² · (1 − 1/x). -/
theorem deriv_pinning_factor_fading_states (x g Gx Px : ℝ) (hx : 0 < x) (hg : 0 < g) (eGx : Gx = g * x * exp (-x))
    (ePx : Px = Gx / (1 + Gx) ^ 2 * (1 - 1 / x)) :
    deriv (fun x ↦ 1 / (1 + g * x * exp (-x))) x = Px := by
  subst ePx eGx
  have hder : HasDerivAt (fun x ↦ 1 / (1 + g * x * exp (-x))) _ x :=
    (hasDerivAt_const _ 1).fun_div ((((hasDerivAt_id' _).const_mul g).fun_mul (hasDerivAt_id' _).fun_neg.exp).const_add 1) (by positivity)
  rw [hder.deriv]
  field_simp
  ring

/-- For a fixed density of gap states, the derivative of the pinning factor with respect to the film thickness x is −g/(1 + g·(x + u))². -/
theorem deriv_pinning_factor_fixed_density (x g u : ℝ) (hx : 0 < x) (hg : 0 < g) (hu : 0 < u) :
    deriv (fun x ↦ 1 / (1 + g * (x + u))) x = (-g) / (1 + g * (x + u)) ^ 2 := by
  have hder : HasDerivAt (fun x ↦ 1 / (1 + g * (x + u))) _ x :=
    (hasDerivAt_const _ 1).fun_div ((((hasDerivAt_id' _).add_const u).const_mul g).const_add 1) (by positivity)
  rw [hder.deriv]
  ring

/-- For the current density j1·(exp(V1/v1) − 1) with constant j1, the specific contact resistance, which is the reciprocal of the derivative with respect to voltage at zero voltage, equals v1/j1. -/
theorem contact_resistance_at_zero_voltage (v1 j1 : ℝ) (hv1 : 0 < v1) (hj1 : 0 < j1)
    (hne : deriv (fun V1 ↦ j1 * (exp (V1 / v1) - 1)) 0 ≠ 0) :
    1 / deriv (fun V1 ↦ j1 * (exp (V1 / v1) - 1)) 0 = v1 / j1 := by
  have hder : HasDerivAt (fun V1 ↦ j1 * (exp (V1 / v1) - 1)) _ 0 :=
    (((hasDerivAt_id' _).div_const v1).exp.sub_const 1).const_mul j1
  rw [hder.deriv]
  simp
  ring

end FermiLevelPinningAndContactResistance
